import Mathlib

/-!
# Charging Work and One-Electron States of a Quantum Dot

A quantum dot exchanges electrons with a channel and is coupled capacitively to a gate. Here q is the elementary charge, g the gate–dot capacitance, s the total capacitance of the dot (gate–dot plus channel–dot), v the gate voltage relative to the channel, and p the constant part of the dot potential due to fixed charges and work-function differences. W is the electrostatic work of bringing n electrons from the channel to the dot at fixed v, without the level energies. The quantities q, g, s, v, n and p are taken as positive real numbers.

The dot has two orbital levels, each with two spin states. x > 0 is the Boltzmann factor exp(−δ/(k_B T)) for the level spacing δ at temperature T, with energies measured from the lower level. In the generating function (1 + z)²(1 + xz)², each power of z counts one electron.
-/

open Real

namespace ChargingWorkAndOneElectronStates

/-- The electrostatic work for n electrons minus that for n − 1 electrons is (n − 1/2)q²/s − q(gv/s + p). -/
theorem electrostatic_work_of_nth_electron (q g s v n p W : ℝ) (hq : 0 < q) (hg : 0 < g) (hs : 0 < s) (hv : 0 < v) (hn : 0 < n)
    (hp : 0 < p) (eW : W = n ^ 2 * q ^ 2 / (2 * s) - n * q * (g * v / s + p)) :
    W - ((n - 1) ^ 2 * q ^ 2 / (2 * s) - (n - 1) * q * (g * v / s + p)) = (n - 1 / 2) * q ^ 2 / s - q * (g * v / s + p) := by
  subst eW
  ring

/-- The second difference of the electrostatic work with respect to the electron number, taken over n − 1, n and n + 1, is q²/s. -/
theorem second_difference_of_electrostatic_work (q g s v n p W : ℝ) (hq : 0 < q) (hg : 0 < g) (hs : 0 < s) (hv : 0 < v) (hn : 0 < n)
    (hp : 0 < p) (eW : W = n ^ 2 * q ^ 2 / (2 * s) - n * q * (g * v / s + p)) :
    (n + 1) ^ 2 * q ^ 2 / (2 * s) - (n + 1) * q * (g * v / s + p) - 2 * W + ((n - 1) ^ 2 * q ^ 2 / (2 * s) - (n - 1) * q * (g * v / s + p)) = q ^ 2 / s := by
  subst eW
  ring

/-- The derivative of the generating function with respect to z at z = 0, which is the sum of Boltzmann factors for one electron on the dot, equals 2(1 + x). -/
theorem one_electron_sum_from_generating_function (x : ℝ) (hx : 0 < x) :
    deriv (fun z ↦ (1 + z) ^ 2 * (1 + x * z) ^ 2) 0 = 2 * (1 + x) := by
  have hder : HasDerivAt (fun z ↦ (1 + z) ^ 2 * (1 + x * z) ^ 2) _ 0 :=
    (((hasDerivAt_id' _).const_add 1).fun_pow 2).fun_mul ((((hasDerivAt_id' _).const_mul x).const_add 1).fun_pow 2)
  rw [hder.deriv]
  ring

end ChargingWorkAndOneElectronStates
